import Mathlib

/-!
# Green function of the Crank–Nicolson diffusion step

A dopant concentration obeys ∂u/∂t = D ∂²u/∂x² with constant D > 0, discretised on an infinite uniform grid with spacing h and time step Δt. The mesh ratio is r = DΔt/h² > 0. A Crank–Nicolson step from u to u′ can be written A(u′ + u) = 2u, where (Av)ⱼ = (1 + r)vⱼ − (r/2)(vⱼ₋₁ + vⱼ₊₁), so the step requires only the inverse of A. In the theorems, sg = √(1 + 2r) and q = (sg − 1)/(sg + 1). The Green function of A is Gⱼ = q^|j|/sg: q is its decay factor from one node to the next, and 1/sg is its value at the source node j = 0. The theorems are the two algebraic identities behind (AG)ⱼ = 0 for j ≠ 0 and (AG)₀ = 1.
-/

open Real

namespace GreenFunctionOfTheCrankNicolson

/-- For r > 0, the decay factor q satisfies (1 + r)q = r(1 + q²)/2, the characteristic equation of Av = 0 for a geometric sequence vⱼ = qʲ. -/
theorem decay_factor_solves_characteristic_equation (r sg q : ℝ) (hr : 0 < r) (esg : sg = √(1 + 2 * r)) (eq : q = (sg - 1) / (sg + 1)) :
    (1 + r) * q = r * (1 + q ^ 2) / 2 := by
  subst eq esg
  grind

/-- For r > 0, the values G₀ = 1/sg and G₁ = G₋₁ = q/sg give (AG)₀ = (1 + r)/sg − rq/sg = 1 at the source node. -/
theorem green_function_normalized_at_source (r sg q : ℝ) (hr : 0 < r) (esg : sg = √(1 + 2 * r)) (eq : q = (sg - 1) / (sg + 1)) :
    (1 + r) / sg - r * q / sg = 1 := by
  subst eq esg
  grind

end GreenFunctionOfTheCrankNicolson
